import Mathlib

/-!
# Energy and optimal period of a dimer–adatom–stacking-fault surface

A (111) surface is reconstructed into N×N rhombic cells with dimers, adatoms, one corner hole and a stacking fault in half the area. N is the side length in surface lattice spacings, treated as real. The energies of the parts add and do not depend on N. Measured from the unreconstructed 1×1 surface, they are f per 1×1 cell of faulted area, d per dimer, cc per corner hole and w per adatom.

The energy per 1×1 cell is Aa − b/N + C/N², with Aa = f/2 + w/4, b = −3d/2 and C = cc − 3d/2 − w/4. For positive b and C, the optimal period is 2C/b.

Under equal biaxial in-plane strain ep, positive in tension, the energies are linear in ep. Then cc, w and q = −d are zero-strain values, and cs, ws and ds are the derivatives of cc, w and d with respect to ep.
-/

open Real

namespace EnergyAndOptimalPeriodOfA

/-- The summed energy of the fault, dimers, corner hole and adatoms, divided by the N² unit cells of area, is a constant plus a term in 1/N and a term in 1/N². -/
theorem cell_energy_per_area_in_powers_of_inverse_period (N f d cc w : ℝ) (hN : 0 < N) :
    (f * N ^ 2 / 2 + 3 * d * (N - 1) / 2 + cc + w * (N ^ 2 - 1) / 4) / N ^ 2 = f / 2 + w / 4 + 3 * d / 2 / N + (cc - 3 * d / 2 - w / 4) / N ^ 2 := by
  field_simp
  ring

/-- The energy per 1×1 cell equals Aa − b²/(4C) plus C times the squared difference between 1/N and b/(2C). -/
theorem energy_per_area_completed_square (N b C Aa : ℝ) (hN : 0 < N) (hb : 0 < b) (hC : 0 < C) :
    Aa - b / N + C / N ^ 2 = Aa - b ^ 2 / (4 * C) + C * (1 / N - b / (2 * C)) ^ 2 := by
  field_simp
  ring

/-- At the period 2C/b, the energy per 1×1 cell is Aa − b²/(4C). -/
theorem energy_per_area_at_optimal_period (b C Aa : ℝ) (hb : 0 < b) (hC : 0 < C) :
    Aa - b / (2 * C / b) + C / (2 * C / b) ^ 2 = Aa - b ^ 2 / (4 * C) := by
  field_simp
  ring

/-- At zero strain, the derivative of the optimal period 2 + (4cc − w)/(3q) with respect to strain is (4cc − w)/(3q) times the sum of (4cs − ws)/(4cc − w) and ds/q. -/
theorem strain_derivative_of_optimal_period (q cc w cs ds ws : ℝ) (hq : 0 < q) (hne : 3 * (q - ds * 0) ≠ 0) (hne1 : 4 * cc - w ≠ 0) :
    deriv (fun ep ↦ 2 + (4 * (cc + cs * ep) - (w + ws * ep)) / (3 * (q - ds * ep))) 0 = (4 * cc - w) / (3 * q) * ((4 * cs - ws) / (4 * cc - w) + ds / q) := by
  have hder : HasDerivAt (fun ep ↦ 2 + (4 * (cc + cs * ep) - (w + ws * ep)) / (3 * (q - ds * ep))) _ 0 :=
    ((((((hasDerivAt_id' _).const_mul cs).const_add cc).const_mul 4).fun_sub (((hasDerivAt_id' _).const_mul ws).const_add w)).fun_div ((((hasDerivAt_id' _).const_mul ds).const_sub q).const_mul 3) (by positivity)).const_add 2
  rw [hder.deriv]
  grind

end EnergyAndOptimalPeriodOfA
